import Mathlib

/-!
# Nuclear size in the Dirac energy of H₂⁺-like ions: the large component near a nucleus and two limits of the size coefficient

One electron is bound to two fixed nuclei, each of charge Zs. Units are atomic; cs is the speed of light, aa the nuclear radius, and r the distance from one nucleus. The following relations are premises.

Close to a point nucleus, neglecting the energy and the other nucleus, the large and small radial Dirac components g and f obey dg/dr = (2·cs + Zs/(cs·r))·f, with f/g ≈ −Zs/(2·cs).

Spreading each nucleus over a thin shell of radius aa raises the ground level by ΔE. To leading order, ΔE/|E₂| = K·(cs·aa)²·(Zs·aa)^(2γ−2), where E₂ is the leading relativistic shift, γ = √(1 − Zs²/cs²), and K = (4π/3)·Zs·ρ₀/(cs²·|E₂|). Here ρ₀ is the nonrelativistic electron density at either point nucleus. The values of ρ₀ and E₂ for separated atoms and for the united atom are those of hydrogen-like 1s orbitals.
-/

open Real

namespace NuclearSizeInTheDiracEnergy

/-- For positive r, aa, Zs and cs, the r-derivative of Zs·(aa − r) + (Zs/cs)²·ln(aa/r)/2, the first-iteration form of g(r)/g(aa) − 1, equals (2·cs + Zs/(cs·r))·(−Zs/(2·cs)). This is the right-hand side of the radial Dirac equation for g/g(aa), with f/g(aa) set to −Zs/(2·cs). -/
theorem large_component_profile_slope_near_point_nucleus (r aa Zs cs : ℝ) (hr : 0 < r) (haa : 0 < aa) (hZs : 0 < Zs) (hcs : 0 < cs) :
    deriv (fun r ↦ Zs * (aa - r) + (Zs / cs) ^ 2 * log (aa / r) / 2) r = (2 * cs + Zs / (cs * r)) * ((-Zs) / (2 * cs)) := by
  have hder : HasDerivAt (fun r ↦ Zs * (aa - r) + (Zs / cs) ^ 2 * log (aa / r) / 2) _ r :=
    (((hasDerivAt_id' _).const_sub aa).const_mul Zs).fun_add (((((hasDerivAt_const _ aa).fun_div (hasDerivAt_id' _) (by positivity)).log (by positivity)).const_mul ((Zs / cs) ^ 2)).div_const 2)
  rw [hder.deriv]
  field_simp
  ring

/-- With the separated-atom values ρ₀ = Zs³/(2π) and cs²·|E₂| = Zs⁴/8, the coefficient K equals 16/3 for every positive Zs. -/
theorem size_coefficient_separated_atoms_eq_sixteen_thirds (Zs : ℝ) (hZs : 0 < Zs) :
    4 * π / 3 * Zs * (Zs ^ 3 / (2 * π)) / (Zs ^ 4 / 8) = 16 / 3 := by
  field_simp
  ring

/-- With the united-atom values ρ₀ = (2·Zs)³/π and cs²·|E₂| = (2·Zs)⁴/8, the coefficient K equals 16/3 for every positive Zs. -/
theorem size_coefficient_united_atom_eq_sixteen_thirds (Zs : ℝ) (hZs : 0 < Zs) :
    4 * π / 3 * Zs * ((2 * Zs) ^ 3 / π) / ((2 * Zs) ^ 4 / 8) = 16 / 3 := by
  field_simp
  ring

end NuclearSizeInTheDiracEnergy
